import Mathlib

/-!
# Collection of photoelectrons in light-driven metal deposition on a p-type semiconductor

Light enters a thick p-type semiconductor through an electrolyte; collected photoelectrons deposit metal on the lit face. P is the absorbed photon flux, each photon giving one electron, a the absorption coefficient, x the depth and w the width of the depletion layer, which collects every electron born in it or reaching it. Behind it, in the field-free neutral region, electrons have constant lifetime tau, diffusion length L and diffusion coefficient D = L²/tau, written Dr when aL = 1. Electron fluxes count positive towards the face.

The theorems take these expressions as given: the neutral region's steady excess electron density u(x) = a·P·tau/(1 − a²L²)·[exp(−ax) − exp(−aw − (x − w)/L)] for aL ≠ 1; the collected fraction Q = 1 − exp(−aw)/(1 + aL); and the collection probability exp(−y/L) of an electron born a distance y behind the layer.
-/

open Real

namespace CollectionOfPhotoelectronsInLightDriven

/-- For aL ≠ 1, the excess electron density u is zero at the inner edge x = w of the depletion layer. -/
theorem excess_density_vanishes_at_depletion_edge (a L w P tau : ℝ) (ha : 0 < a) (hL : 0 < L) (hw : 0 < w) (hP : 0 < P) (htau : 0 < tau)
    (hne : 1 - a ^ 2 * L ^ 2 ≠ 0) :
    a * P * tau / (1 - a ^ 2 * L ^ 2) * (exp ((-a) * w) - exp ((-a) * w - (w - w) / L)) = 0 := by
  ring

/-- For aL ≠ 1, the electron diffusion flux D·u′(w) into the depletion layer equals P·exp(−aw)·aL/(1 + aL). -/
theorem diffusion_flux_at_depletion_edge (a L w P tau D : ℝ) (ha : 0 < a) (hL : 0 < L) (hw : 0 < w) (hP : 0 < P) (htau : 0 < tau)
    (hne : 1 - a ^ 2 * L ^ 2 ≠ 0) (eD : D = L ^ 2 / tau) :
    D * deriv (fun x ↦ a * P * tau / (1 - a ^ 2 * L ^ 2) * (exp ((-a) * x) - exp ((-a) * w - (x - w) / L))) w = P * exp ((-a) * w) * a * L / (1 + a * L) := by
  subst eD
  have hder : HasDerivAt (fun x ↦ a * P * tau / (1 - a ^ 2 * L ^ 2) * (exp ((-a) * x) - exp ((-a) * w - (x - w) / L))) _ w :=
    (((hasDerivAt_id' _).const_mul (-a)).exp.fun_sub ((((hasDerivAt_id' _).sub_const w).div_const L).const_sub ((-a) * w)).exp).const_mul (a * P * tau / (1 - a ^ 2 * L ^ 2))
  rw [hder.deriv]
  grind

/-- In the case aL = 1, where Dr = 1/(a²·tau), the density profile P/(2·Dr)·(x − w)·exp(−ax) gives the diffusion flux P·exp(−aw)/2 at the edge x = w of the depletion layer. -/
theorem diffusion_flux_when_absorption_length_equals_diffusion_length (a w P tau Dr : ℝ) (ha : 0 < a) (hw : 0 < w) (hP : 0 < P) (htau : 0 < tau)
    (eDr : Dr = 1 / (a ^ 2 * tau)) :
    Dr * deriv (fun x ↦ P / (2 * (1 / (a ^ 2 * tau))) * (x - w) * exp ((-a) * x)) w = P * exp ((-a) * w) / 2 := by
  subst eDr
  have hder : HasDerivAt (fun x ↦ P / (2 * (1 / (a ^ 2 * tau))) * (x - w) * exp ((-a) * x)) _ w :=
    (((hasDerivAt_id' _).sub_const w).const_mul (P / (2 * (1 / (a ^ 2 * tau))))).fun_mul ((hasDerivAt_id' _).const_mul (-a)).exp
  rw [hder.deriv]
  field_simp
  ring

/-- At fixed a and L, the derivative of the collected fraction Q with respect to the depletion width w is a·exp(−aw)/(1 + aL). -/
theorem collected_fraction_derivative_in_depletion_width (a L w : ℝ) (ha : 0 < a) (hL : 0 < L) (hw : 0 < w) :
    deriv (fun w ↦ 1 - exp ((-a) * w) / (1 + a * L)) w = a * exp ((-a) * w) / (1 + a * L) := by
  have hder : HasDerivAt (fun w ↦ 1 - exp ((-a) * w) / (1 + a * L)) _ w :=
    (((hasDerivAt_id' _).const_mul (-a)).exp.div_const (1 + a * L)).const_sub 1
  rw [hder.deriv]
  ring

/-- At fixed a and w, the derivative of the collected fraction Q with respect to the diffusion length L is a·exp(−aw)/(1 + aL)². -/
theorem collected_fraction_derivative_in_diffusion_length (a L w : ℝ) (ha : 0 < a) (hL : 0 < L) (hw : 0 < w) :
    deriv (fun L ↦ 1 - exp ((-a) * w) / (1 + a * L)) L = a * exp ((-a) * w) / (1 + a * L) ^ 2 := by
  have hder : HasDerivAt (fun L ↦ 1 - exp ((-a) * w) / (1 + a * L)) _ L :=
    ((hasDerivAt_const _ (exp ((-a) * w))).fun_div (((hasDerivAt_id' _).const_mul a).const_add 1) (by positivity)).const_sub 1
  rw [hder.deriv]
  ring

/-- At fixed L, the collection probability exp(−y/L) falls with the distance y behind the depletion layer at the rate exp(−y/L)/L per unit length. -/
theorem collection_probability_decrease_with_distance (L y : ℝ) (hL : 0 < L) (hy : 0 < y) :
    -deriv (fun y ↦ exp ((-y) / L)) y = exp ((-y) / L) / L := by
  have hder : HasDerivAt (fun y ↦ exp ((-y) / L)) _ y :=
    ((hasDerivAt_id' _).fun_neg.div_const L).exp
  rw [hder.deriv]
  ring

/-- At a fixed distance y behind the depletion layer, the derivative of the collection probability exp(−y/L) with respect to the diffusion length L is exp(−y/L)·y/L². -/
theorem collection_probability_derivative_in_diffusion_length (L y : ℝ) (hL : 0 < L) (hy : 0 < y) :
    deriv (fun L ↦ exp ((-y) / L)) L = exp ((-y) / L) * y / L ^ 2 := by
  have hder : HasDerivAt (fun L ↦ exp ((-y) / L)) _ L :=
    ((hasDerivAt_const _ (-y)).fun_div (hasDerivAt_id' _) (by positivity)).exp
  rw [hder.deriv]
  ring

end CollectionOfPhotoelectronsInLightDriven
